import Mathlib

/-!
# Edge-ray angle of a proton beam from a concave plasma meniscus

Protons are drawn from a spherical plasma meniscus of radius R, concave toward the gap, to a concentric electrode a distance d downstream with an aperture. The beam has radius a at the meniscus. The protons start at rest and at zero field, and their space charge limits the current. The rays are paraxial, the aperture acts as a thin lens, and no force acts beyond it.

The symbol p is the perveance I/V^(3/2) (beam current I, gap voltage V) divided by its value for a plane meniscus with the same a and d. To first order in d/R, p = 1 − (8/5) d/R, so 5/8 * (1 - p) stands for d/R. The scaled angle is θd/a, where θ is the final angle of the edge ray, positive outward.
-/

open Real

namespace EdgeRayAngleOfAProton

/-- With the space-charge-limited field at the aperture, the scaled angle is 1/3 − (16/15) d/R. Written in terms of the perveance ratio, this is (2p − 1)/3. -/
theorem scaled_angle_with_space_charge_field (p : ℝ) (hp : 0 < p) :
    1 / 3 - 16 / 15 * (5 / 8) * (1 - p) = (2 * p - 1) / 3 := by
  ring

/-- If the field at the aperture is wrongly taken to be that of a gap without space charge, the scaled angle comes out as 1/4 − d/R. In terms of the perveance ratio, this is (5p − 3)/8. -/
theorem scaled_angle_with_empty_gap_field (p : ℝ) (hp : 0 < p) :
    1 / 4 - 5 / 8 * (1 - p) = (5 * p - 3) / 8 := by
  ring

/-- If the outward turn by the aperture is kept at its value for a plane meniscus with space charge, the scaled angle is 1/3 − d/R. In terms of the perveance ratio, this is −(7/24)(1 − (15/7)p). -/
theorem scaled_angle_with_plane_gap_lens_term (p : ℝ) (hp : 0 < p) :
    1 / 3 - 5 / 8 * (1 - p) = (-(7 / 24)) * (1 - 15 / 7 * p) := by
  ring

/-- The scaled angle found with the space-charge-limited field minus the one found with the empty-gap field is (1 + p)/24. -/
theorem space_charge_angle_sub_empty_gap_angle (p : ℝ) (hp : 0 < p) :
    (2 * p - 1) / 3 - (5 * p - 3) / 8 = (1 + p) / 24 := by
  ring

end EdgeRayAngleOfAProton
